import Mathlib

/-!
# Two-photon absorption from J = 0 to J = 1 in a model atom: combining the two absorption orders

A model atom absorbs two counter-propagating photons a and b, going from a J = 0 ground level (energy 0) through one J = 1 intermediate level (energy ħω_u) to a J = 1 final level (energy ħω_f). The model uses second-order electric-dipole perturbation theory without recoil or level widths. On resonance the photon angular frequencies are ω_a = ω_f/2 + et and ω_b = ω_f/2 − et, so et is half their difference. Dl = ω_u − ω_f/2 is the detuning of the intermediate level from the mean photon frequency.

The two absorption orders have denominators Dl − et and Dl + et. With polarization vectors e_a and e_b, the amplitude is taken to be a common constant times e_b × e_a times the frequency factor 1/(Dl − et) − s/(Dl + et). Here s = +1 for Bose photons and s = −1 for a hypothetical exchange-antisymmetric pair.
-/

open Real

namespace TwoPhotonAbsorptionFromJTo

/-- For positive, unequal et and Dl, the frequency factor of a Bose pair, 1/(Dl − et) − 1/(Dl + et), equals 2·et/(Dl² − et²). -/
theorem bose_pair_frequency_factor (et Dl : ℝ) (het : 0 < et) (hDl : 0 < Dl) (hne : Dl - et ≠ 0)
    (hne1 : Dl ^ 2 - et ^ 2 ≠ 0) :
    1 / (Dl - et) - 1 / (Dl + et) = 2 * et / (Dl ^ 2 - et ^ 2) := by
  field_simp
  ring

/-- For positive, unequal et and Dl, the frequency factor of an exchange-antisymmetric pair, 1/(Dl − et) + 1/(Dl + et), equals 2·Dl/(Dl² − et²). -/
theorem antisymmetric_pair_frequency_factor (et Dl : ℝ) (het : 0 < et) (hDl : 0 < Dl) (hne : Dl - et ≠ 0)
    (hne1 : Dl ^ 2 - et ^ 2 ≠ 0) :
    1 / (Dl - et) + 1 / (Dl + et) = 2 * Dl / (Dl ^ 2 - et ^ 2) := by
  field_simp
  ring

end TwoPhotonAbsorptionFromJTo
